import Mathlib

/-!
# Misfit dislocations in a film on a freely bending substrate

A film of thickness h lies on a free substrate of thickness s, and the total thickness is t = h + s. Both layers are linearly elastic with the same biaxial modulus Mb, and the bilayer bends freely, with no edge force or moment. For a misfit f, the elastic energy per area is Mb·f²·G, with the effective thickness G = (h·s/t)·(1 − 3·h·s/t²).

Two orthogonal dislocation arrays of spacing b/d relieve the part d of the misfit, where b is the in-plane edge component of the Burgers vector. W is the dislocation line energy per length, taken as constant, so the arrays cost 2·W·d/b per area to first order in d. The ratio of film to substrate thickness is x, and g = x·(x² − x + 1)/(1 + x)³.
-/

open Real

namespace MisfitDislocationsInAFilmOn

/-- The derivative of the energy per area, elastic plus dislocation lines, with respect to the relieved misfit d is 2·Mb·f·(W/(Mb·f·b) − G) at d = 0. -/
theorem energy_derivative_at_zero_relieved_misfit (h s f Mb W b t G : ℝ) (hh : 0 < h) (hs : 0 < s) (hf : 0 < f) (hMb : 0 < Mb) (hW : 0 < W)
    (hb : 0 < b) (et : t = h + s) (eG : G = h * s / t * (1 - 3 * h * s / t ^ 2)) :
    deriv (fun d ↦ Mb * (f - d) ^ 2 * (h * s / (h + s) * (1 - 3 * h * s / (h + s) ^ 2)) + 2 * W * d / b) 0 = 2 * Mb * f * (W / (Mb * f * b) - G) := by
  subst eG et
  have hder : HasDerivAt (fun d ↦ Mb * (f - d) ^ 2 * (h * s / (h + s) * (1 - 3 * h * s / (h + s) ^ 2)) + 2 * W * d / b) _ 0 :=
    (((((hasDerivAt_id' _).const_sub f).fun_pow 2).const_mul Mb).mul_const (h * s / (h + s) * (1 - 3 * h * s / (h + s) ^ 2))).fun_add (((hasDerivAt_id' _).const_mul (2 * W)).div_const b)
  rw [hder.deriv]
  field_simp
  ring

/-- For a film of thickness x·s on a substrate of thickness s, the effective thickness of the freely bending bilayer is s·g. -/
theorem effective_thickness_eq_substrate_thickness_mul_g (s x g : ℝ) (hs : 0 < s) (hx : 0 < x) (eg : g = x * (x ^ 2 - x + 1) / (1 + x) ^ 3) :
    x * s * s / (x * s + s) * (1 - 3 * (x * s) * s / (x * s + s) ^ 2) = s * g := by
  subst eg
  field_simp
  ring

end MisfitDislocationsInAFilmOn
